import Mathlib

/-!
# Subthreshold current of a transistor with three gate segments in series

An n-channel transistor below threshold has three long gate segments in series, each with uniform surface potential. Mobility, width, temperature and subthreshold factor n are common to all, and the electrons follow Boltzmann statistics.

Within one segment, x is the position along the channel, v = kT/q, and m is the mobility. The electron quasi-Fermi potential is given the example profile a·x², with coefficient a and value phiT at x. QT is the magnitude of the electron charge per area at x, and Qs is its value at zero quasi-Fermi potential.

For the whole gate, l1, l2, l3 are the segment lengths, u1, u2, u3 their thresholds, and s = nkT/q. Ss is the sum of the terms lᵢ·exp(uᵢ/s), and the current is proportional to 1/Ss. The weight of a segment is its term divided by Ss. The effective threshold, s·log(Ss/(l1 + l2 + l3)), is that of a uniform transistor of equal total length and current.
-/

open Real

namespace SubthresholdCurrentOfATransistorWith

/-- For a quadratic quasi-Fermi potential profile within a segment, the current per width driven by the quasi-Fermi potential gradient equals the diffusion current per width, with diffusion coefficient m·v. -/
theorem current_eq_diffusion_for_quadratic_quasi_fermi_potential (v x a m Qs phiT QT : ℝ) (hv : 0 < v) (hx : 0 < x) (ha : 0 < a) (hm : 0 < m)
    (hQs : 0 < Qs) (ephiT : phiT = a * x ^ 2) (eQT : QT = Qs * exp ((-phiT) / v)) :
    m * QT * deriv (fun x ↦ a * x ^ 2) x = (-m) * v * deriv (fun x ↦ Qs * exp ((-(a * x ^ 2)) / v)) x := by
  subst eQT ephiT
  have hder1 : HasDerivAt (fun x ↦ a * x ^ 2) _ x :=
    ((hasDerivAt_id' _).fun_pow 2).const_mul a
  have hder2 : HasDerivAt (fun x ↦ Qs * exp ((-(a * x ^ 2)) / v)) _ x :=
    ((((hasDerivAt_id' _).fun_pow 2).const_mul a).fun_neg.div_const v).exp.const_mul Qs
  rw [hder1.deriv, hder2.deriv]
  field_simp

/-- The derivative of the effective threshold with respect to the threshold of the middle segment, at fixed lengths and fixed other thresholds, is the weight of the middle segment. -/
theorem deriv_effective_threshold_eq_middle_weight (l1 l2 l3 u1 u2 u3 s Ss : ℝ) (hl1 : 0 < l1) (hl2 : 0 < l2) (hl3 : 0 < l3) (hu1 : 0 < u1)
    (hu2 : 0 < u2) (hu3 : 0 < u3) (hs : 0 < s)
    (eSs : Ss = l1 * exp (u1 / s) + l2 * exp (u2 / s) + l3 * exp (u3 / s)) :
    deriv (fun u2 ↦ s * log ((l1 * exp (u1 / s) + l2 * exp (u2 / s) + l3 * exp (u3 / s)) / (l1 + l2 + l3))) u2 = l2 * exp (u2 / s) / Ss := by
  subst eSs
  have hder : HasDerivAt (fun u2 ↦ s * log ((l1 * exp (u1 / s) + l2 * exp (u2 / s) + l3 * exp (u3 / s)) / (l1 + l2 + l3))) _ u2 :=
    (((((((hasDerivAt_id' _).div_const s).exp.const_mul l2).const_add (l1 * exp (u1 / s))).add_const (l3 * exp (u3 / s))).div_const (l1 + l2 + l3)).log (by positivity)).const_mul s
  rw [hder.deriv]
  field_simp

/-- The segment-dependent part of the logarithm of the current, −log Ss, changes with the logarithm of the middle segment's length at a rate of minus that segment's weight. The thresholds and the other two lengths are held fixed. -/
theorem log_current_sensitivity_to_middle_length (l1 l2 l3 u1 u2 u3 s Ss : ℝ) (hl1 : 0 < l1) (hl2 : 0 < l2) (hl3 : 0 < l3) (hu1 : 0 < u1)
    (hu2 : 0 < u2) (hu3 : 0 < u3) (hs : 0 < s)
    (eSs : Ss = l1 * exp (u1 / s) + l2 * exp (u2 / s) + l3 * exp (u3 / s)) :
    l2 * deriv (fun l2 ↦ -log (l1 * exp (u1 / s) + l2 * exp (u2 / s) + l3 * exp (u3 / s))) l2 = (-l2) * exp (u2 / s) / Ss := by
  subst eSs
  have hder : HasDerivAt (fun l2 ↦ -log (l1 * exp (u1 / s) + l2 * exp (u2 / s) + l3 * exp (u3 / s))) _ l2 :=
    (((((hasDerivAt_id' _).mul_const (exp (u2 / s))).const_add (l1 * exp (u1 / s))).add_const (l3 * exp (u3 / s))).log (by positivity)).fun_neg
  rw [hder.deriv]
  ring

end SubthresholdCurrentOfATransistorWith
